import Mathlib

/-!
# Effective tension of the flexural branch in monolayer MoS₂ with residual forces

A MoS₂ monolayer with cell area A has sulfur atoms at heights z = ±h. The upper one carries a signed residual force f along +z, the lower one −f; external forces hold them. The in-plane tension is sg, and the normal stress is ta = −2fh/A. Both theorems assume positive sg and ta, so the forces point inward (f < 0).

In a long flexural wave, p = ∂w/∂x is the slope of the vertical displacement w, and the sulfur atoms shift along x by θz. The harmonic energy per area is taken as P·p²/2 + B·pθ + Qq·θ²/2, where Qq is the stiffness of this shift. The relations P = Qq+sg−ta and B = Qq−ta, from translational and rotational invariance, are premises. Equivalently, the energy is sg·p²/2 + ta·θ²/2 + Gq·(p+θ)²/2, with internal shear stiffness Gq. Minimizing over θ gives the effective tension P−B²/Qq.
-/

open Real

namespace EffectiveTensionOfTheFlexuralBranch

/-- For positive sg, ta and Qq, the effective tension P − B²/Qq, with P = Qq + sg − ta and B = Qq − ta, equals sg + ta − ta²/Qq. -/
theorem effective_tension_in_terms_of_stresses (sg ta Qq : ℝ) (hsg : 0 < sg) (hta : 0 < ta) (hQq : 0 < Qq) :
    Qq + sg - ta - (Qq - ta) ^ 2 / Qq = sg + ta - ta ^ 2 / Qq := by
  field_simp
  ring

/-- For positive p, sg, ta and Gq, the energy per area sg·p²/2 + ta·θ²/2 + Gq·(p + θ)²/2 at the shear-free shift θ = −p equals (sg + ta)·p²/2, so the in-plane tension and the normal stress add. -/
theorem stresses_add_in_shear_free_tilt_energy (p sg ta Gq : ℝ) (hp : 0 < p) (hsg : 0 < sg) (hta : 0 < ta) (hGq : 0 < Gq) :
    sg * p ^ 2 / 2 + ta * (-p) ^ 2 / 2 + Gq * (p + (-p)) ^ 2 / 2 = (sg + ta) * p ^ 2 / 2 := by
  ring

end EffectiveTensionOfTheFlexuralBranch
